import Mathlib

/-!
# Steady bow of a diamond wire with guides set back from the block

A diamond wire under tension cuts into a flat-faced germanium block. Its bow is the lag of the wire behind the position of the guides, which advance at the feed speed v. The cut has length L, and x runs along it from the face where the wire enters (x = 0) to the face where it leaves (x = L). Each guide stands at a distance a outside its block face, with a straight piece of free wire in between.

The cut front advances at the speed KVq, where K is the cutting coefficient, V the wire speed and q the load per length. Slopes are small. With the tension T, the bow then obeys a diffusion equation with source v and diffusivity D = KVT. The steady bow profile is b(x) = v/(2D) · (x(L − x) + aL). For guides at the block faces (a = 0), its centre value is vL²/(8D).
-/

open Real

namespace SteadyBowOfADiamondWire

/-- At the face where the wire enters the block, the bow of the steady profile equals the guide distance a times the slope of the profile there. -/
theorem steady_bow_meets_guide_condition_at_entry_face (L D v a : ℝ) (hL : 0 < L) (hD : 0 < D) (hv : 0 < v) (ha : 0 < a) :
    v / (2 * D) * (0 * (L - 0) + a * L) = a * deriv (fun x ↦ v / (2 * D) * (x * (L - x) + a * L)) 0 := by
  have hder : HasDerivAt (fun x ↦ v / (2 * D) * (x * (L - x) + a * L)) _ 0 :=
    (((hasDerivAt_id' _).fun_mul ((hasDerivAt_id' _).const_sub L)).add_const (a * L)).const_mul (v / (2 * D))
  rw [hder.deriv]
  ring

/-- At the middle of the cut, the bow of the steady profile is vL²/(8D) times the factor 1 + 4a/L. -/
theorem centre_bow_with_guides_set_back (L D v a : ℝ) (hL : 0 < L) (hD : 0 < D) (hv : 0 < v) (ha : 0 < a) :
    v / (2 * D) * (L / 2 * (L - L / 2) + a * L) = v * L ^ 2 / (8 * D) * (1 + 4 * a / L) := by
  field_simp
  ring

end SteadyBowOfADiamondWire
